import Mathlib

/-!
# Apparent depth and apparent doping in a capacitance–voltage profile of a uniformly doped semiconductor

A semiconductor has fully ionised dopants of uniform density N, equilibrium Boltzmann majority carriers and no minority carriers. The surface band bending in units of kT is u (positive in depletion, zero at flat band); gg = 1−exp(−u) and hh = exp(−u)+u−1. The apparent depth W is permittivity divided by semiconductor capacitance per area, and y = (W/L_D)², with L_D the Debye length. The apparent doping N_app is defined by N/N_app = ½·dy/du. The small-signal response yields the depth equation (gg/2)·dy/du + exp(−u)·y = 1, taken here as given, hence N_app/N = gg/(1−exp(−u)·y). The symbol yy is the value 2·hh/gg² of y, and Rat is the closed form of N_app/N. In y = (2·hh+a)/gg², a is an integration constant; in the flat-band trial form y = 1+a·u+b·u², a and b are expansion coefficients.
-/

open Real

namespace ApparentDepthAndApparentDopingIn

/-- Away from flat band, y = (2·hh + a)/gg² satisfies the depth equation (gg/2)·dy/du + exp(−u)·y = 1 for every constant a > 0. -/
theorem depth_equation_solved_with_positive_integration_constant (u a gg hh : ℝ) (ha : 0 < a) (hne : (1 - exp (-u)) ^ 2 ≠ 0) (hne1 : gg ^ 2 ≠ 0)
    (egg : gg = 1 - exp (-u)) (ehh : hh = exp (-u) + u - 1) :
    gg / 2 * deriv (fun u ↦ (2 * (exp (-u) + u - 1) + a) / (1 - exp (-u)) ^ 2) u + exp (-u) * (2 * hh + a) / gg ^ 2 = 1 := by
  subst ehh egg
  have hder : HasDerivAt (fun u ↦ (2 * (exp (-u) + u - 1) + a) / (1 - exp (-u)) ^ 2) _ u :=
    (((((hasDerivAt_id' _).fun_neg.exp.fun_add (hasDerivAt_id' _)).sub_const 1).const_mul 2).add_const a).fun_div (((hasDerivAt_id' _).fun_neg.exp.const_sub 1).fun_pow 2) hne
  rw [hder.deriv]
  grind

/-- Away from flat band, the squared reduced apparent depth y = 2·hh/gg² satisfies the depth equation (gg/2)·dy/du + exp(−u)·y = 1. -/
theorem squared_apparent_depth_solves_depth_equation (u gg hh yy : ℝ) (hne : gg ^ 2 ≠ 0) (hne1 : (1 - exp (-u)) ^ 2 ≠ 0)
    (egg : gg = 1 - exp (-u)) (ehh : hh = exp (-u) + u - 1) (eyy : yy = 2 * hh / gg ^ 2) :
    gg / 2 * deriv (fun u ↦ 2 * (exp (-u) + u - 1) / (1 - exp (-u)) ^ 2) u + exp (-u) * yy = 1 := by
  subst eyy ehh egg
  have hder : HasDerivAt (fun u ↦ 2 * (exp (-u) + u - 1) / (1 - exp (-u)) ^ 2) _ u :=
    ((((hasDerivAt_id' _).fun_neg.exp.fun_add (hasDerivAt_id' _)).sub_const 1).const_mul 2).fun_div (((hasDerivAt_id' _).fun_neg.exp.const_sub 1).fun_pow 2) hne1
  rw [hder.deriv]
  grind

/-- With yy = 2·hh/gg², the apparent doping ratio gg/(1 − exp(−u)·yy) equals gg³/(gg² − 2·hh·exp(−u)), provided the denominators are nonzero. -/
theorem apparent_doping_ratio_closed_form (u gg hh Rat yy : ℝ) (hne : gg ^ 2 - 2 * hh * exp (-u) ≠ 0) (hne1 : gg ^ 2 ≠ 0)
    (hne2 : 1 - exp (-u) * yy ≠ 0) (egg : gg = 1 - exp (-u)) (ehh : hh = exp (-u) + u - 1)
    (eRat : Rat = gg ^ 3 / (gg ^ 2 - 2 * hh * exp (-u))) (eyy : yy = 2 * hh / gg ^ 2) :
    gg / (1 - exp (-u) * yy) = Rat := by
  subst eyy eRat ehh egg
  grind

/-- For the trial form y = 1 + a·u + b·u² with a, b > 0, the residual (gg/2)·dy/du + exp(−u)·y − 1 of the depth equation has derivative 3a/2 − 1 with respect to u at flat band, u = 0. -/
theorem depth_equation_residual_slope_at_flat_band (a b : ℝ) (ha : 0 < a) (hb : 0 < b) :
    deriv (fun u ↦ (1 - exp (-u)) / 2 * (a + 2 * b * u) + exp (-u) * (1 + a * u + b * u ^ 2) - 1) 0 = 3 * a / 2 - 1 := by
  have hder : HasDerivAt (fun u ↦ (1 - exp (-u)) / 2 * (a + 2 * b * u) + exp (-u) * (1 + a * u + b * u ^ 2) - 1) _ 0 :=
    (((((hasDerivAt_id' _).fun_neg.exp.const_sub 1).div_const 2).fun_mul (((hasDerivAt_id' _).const_mul (2 * b)).const_add a)).fun_add ((hasDerivAt_id' _).fun_neg.exp.fun_mul ((((hasDerivAt_id' _).const_mul a).const_add 1).fun_add (((hasDerivAt_id' _).fun_pow 2).const_mul b)))).sub_const 1
  rw [hder.deriv]
  simp
  ring

end ApparentDepthAndApparentDopingIn
